import Mathlib

/-!
# Relaxation of a solvent-swollen diblock copolymer film compared with its heated melt

A lamellar A–B diblock copolymer film, swollen by neutral solvent to polymer fraction q (x when varied), is compared with its heated dry melt. Segments and solvent molecules occupy one site each. Free-volume fractions are additive: u1 for polymer, u2 for solvent, d = u2−u1. A segment needs free volume of bb site volumes to move. Relaxation places αN of a chain's N segments in the foreign domain, giving ln(time/constant) = bb/(q·u1+(1−q)·u2) + g·q, with g = αNχ at the swelling temperature; en is this logarithm for the heated melt.

The A–B interaction parameter is x1 = χ, the polymer–solvent one x2. The A and B domains initially have VA and V sites. Moving n A segments into B, with solvent keeping q fixed, gives them volume fraction aa there and changes the total interaction free energy (in k_BT) from `before` to `after`.
-/

open Real

namespace RelaxationOfASolventSwollenDiblock

/-- Moving n A segments with their solvent into the B domain changes the interaction free energy by x1·n·(q − aa) in units of k_BT. The polymer–solvent interaction parameter x2 cancels. -/
theorem interaction_free_energy_change_of_segment_transfer (V VA n q x1 x2 aa after before : ℝ) (hV : 0 < V) (hVA : 0 < VA) (hn : 0 < n)
    (hq : 0 < q) (hx1 : 0 < x1) (hx2 : 0 < x2) (eaa : aa = n / (V + n / q))
    (eafter : after = (VA - n / q) * x2 * q * (1 - q) + (V + n / q) * (x1 * aa * (q - aa) + x2 * aa * (1 - q) + x2 * (q - aa) * (1 - q)))
    (ebefore : before = (VA + V) * x2 * q * (1 - q)) :
    after - before = x1 * n * (q - aa) := by
  subst ebefore eafter eaa
  field_simp
  ring

/-- With the additive free-volume fraction f = q·u1 + (1 − q)·u2, the free-volume part bb/u1 − bb/f of the logarithm of the acceleration by solvent at fixed temperature equals bb·(1 − q)·(u2 − u1)/(u1·f). -/
theorem free_volume_part_of_log_acceleration (q bb u1 u2 : ℝ) (hq : 0 < q) (hbb : 0 < bb) (hu1 : 0 < u1) (hu2 : 0 < u2)
    (hne : q * u1 + (1 - q) * u2 ≠ 0) (hne1 : u1 * (q * u1 + (1 - q) * u2) ≠ 0) :
    bb / u1 - bb / (q * u1 + (1 - q) * u2) = bb * (1 - q) * (u2 - u1) / (u1 * (q * u1 + (1 - q) * u2)) := by
  grind

/-- The discriminant of g·d·x² − (g·u2 + en·d)·x + en·u2 − bb, the quadratic for the polymer fraction at which the swollen film and the heated melt relax in equal times, equals (g·u2 − en·d)² + 4·g·d·bb. -/
theorem discriminant_of_equal_time_quadratic (bb u2 g en d : ℝ) (hbb : 0 < bb) (hu2 : 0 < u2) (hg : 0 < g) (hen : 0 < en) (hd : 0 < d) :
    (g * u2 + en * d) ^ 2 - 4 * g * d * (en * u2 - bb) = (g * u2 - en * d) ^ 2 + 4 * g * d * bb := by
  ring

/-- Where the free-volume fraction u2 − d·x is nonzero, the derivative of the swollen film's logarithmic relaxation time bb/(u2 − d·x) + g·x with respect to the polymer fraction x is bb·d/(u2 − d·x)² + g. -/
theorem derivative_of_log_relaxation_time_in_polymer_fraction (bb u2 g d x : ℝ) (hbb : 0 < bb) (hu2 : 0 < u2) (hg : 0 < g) (hd : 0 < d) (hx : 0 < x)
    (hne : u2 - d * x ≠ 0) (hne1 : (u2 - d * x) ^ 2 ≠ 0) :
    deriv (fun x ↦ bb / (u2 - d * x) + g * x) x = bb * d / (u2 - d * x) ^ 2 + g := by
  have hder : HasDerivAt (fun x ↦ bb / (u2 - d * x) + g * x) _ x :=
    ((hasDerivAt_const _ bb).fun_div (((hasDerivAt_id' _).const_mul d).const_sub u2) hne).fun_add ((hasDerivAt_id' _).const_mul g)
  rw [hder.deriv]
  ring

end RelaxationOfASolventSwollenDiblock
